import Mathlib

/-!
# Thickness deficit in ozone-TEOS oxide growth on an inhibiting substrate

An oxide film grows from ozone and TEOS (tetraethoxysilane) on a flat inhibiting substrate under constant conditions. The substrate's influence decays exponentially with film thickness h, so the growth rate is R = R_inf − (R_inf − R_0) exp(−h/h_0), with 0 < R_0 < R_inf. The deficit R_inf·t − h at time t equals the integral of R_inf/R − 1 over thickness. At late times h approaches the line R_inf·t − D_inf, where D_inf = h_0 ln(R_inf/R_0).

In the initial-thickness theorem, a is the limiting rate R_inf, b the initial rate R_0, and L the decay length h_0. In the antiderivative theorem, y is the scaled thickness h/h_0 and q the rate ratio R_0/R_inf. In the time-scaling theorem, y is the target thickness and q the limiting deficit D_inf. Throughout, log is the natural logarithm.
-/

open Real

namespace ThicknessDeficitInOzoneTeosOxide

/-- The thickness formula h(t) = L log(1 − b/a + (b/a) exp(a·t/L)) gives zero at t = 0. -/
theorem initial_thickness_is_zero (a b L : ℝ) (ha : 0 < a) (hb : 0 < b) (hL : 0 < L) :
    L * log (1 - b / a + b / a * exp (a * 0 / L)) = 0 := by
  norm_num

/-- For positive y and q with 1 − (1 − q) exp(−y) ≠ 0, the derivative of log((1 − (1 − q) exp(−y))/q) with respect to the scaled thickness y is 1/(1 − (1 − q) exp(−y)) − 1, which is the deficit integrand R_inf/R − 1. -/
theorem deficit_integrand_antiderivative (y q : ℝ) (hy : 0 < y) (hq : 0 < q) (hne : 1 - (1 - q) * exp (-y) ≠ 0) :
    deriv (fun y ↦ log ((1 - (1 - q) * exp (-y)) / q)) y = 1 / (1 - (1 - q) * exp (-y)) - 1 := by
  have hder : HasDerivAt (fun y ↦ log ((1 - (1 - q) * exp (-y)) / q)) _ y :=
    ((((hasDerivAt_id' _).fun_neg.exp.const_mul (1 - q)).const_sub 1).div_const q).log (by positivity)
  rw [hder.deriv]
  field_simp
  ring

/-- For a positive target thickness y and a positive limiting deficit q ≠ y, the expression y²/(y − q) − q minus the target y equals q²/(y − q). For y > q, that expression is the thickness on the late-time line after the deposition time y/R_inf is multiplied by y/(y − q). -/
theorem proportional_time_scaling_thickness_error (y q : ℝ) (hy : 0 < y) (hq : 0 < q) (hne : y - q ≠ 0) :
    y ^ 2 / (y - q) - q - y = q ^ 2 / (y - q) := by
  field_simp
  ring

end ThicknessDeficitInOzoneTeosOxide
